import Mathlib

/-!
# Stabiliser supply and burial on a small electroless nickel pad

An isolated nickel disc of radius b, flush with an inert plane, grows in a still electroless bath. An antimony stabiliser, with diffusivity Ds and distant number concentration cs, reaches it by steady diffusion. While sites are free, the pad is a perfect sink, and Weber's flux 2·Ds·cs/(π√(b²−r²)) at distance r from the centre is taken as given. The adsorbate has uniform coverage x and never desorbs. The metal grows at speed vs·(1−x), where vs is the unpoisoned speed, and buries Bs·x·vs·(1−x) stabiliser atoms per unit area and time; Bs is a constant inverse volume. Coverage changes by the mean supply flux J minus burial, so its rate of change is proportional to λ−x(1−x), with scaled supply λ = J/(Bs·vs). The extinction radius, below which steady growth is impossible, is 16·Ds·cs/(π·Bs·vs). Wrongly equating J to Bs·vs gives the faulty estimate 4·Ds·cs/(π·Bs·vs). All variables are positive.
-/

open Real

namespace StabiliserSupplyAndBurialOnA

/-- The expression −4·Ds·cs·b·√(1−s²), with s = r/b, is taken as the antiderivative for Weber's flux summed over the disc. Its value at the rim minus its value at the centre, divided by the pad area π·b², equals the mean supply flux 4·Ds·cs/(π·b). -/
theorem mean_supply_flux_from_antiderivative_endpoints (b Ds cs : ℝ) (hb : 0 < b) (hDs : 0 < Ds) (hcs : 0 < cs) :
    ((-4) * Ds * cs * b * √(1 - 1 ^ 2) - (-4) * Ds * cs * b * √(1 - 0 ^ 2)) / (π * b ^ 2) = 4 * Ds * cs / (π * b) := by
  field_simp
  ring

/-- For a pad whose radius is twice the faulty estimate 4·Ds·cs/(π·Bs·vs), the scaled supply λ equals 1/2. -/
theorem scaled_supply_is_half_at_twice_faulty_radius (Ds cs Bs vs : ℝ) (hDs : 0 < Ds) (hcs : 0 < cs) (hBs : 0 < Bs) (hvs : 0 < vs) :
    4 * Ds * cs / (π * (2 * 4 * Ds * cs / (π * Bs * vs)) * Bs * vs) = 1 / 2 := by
  field_simp

/-- The burial flux Bs·x·vs·(1−x) at coverage x equals Bs·vs·(1/4 − (x−1/2)²). -/
theorem burial_flux_as_completed_square (x Bs vs : ℝ) (hx : 0 < x) (hBs : 0 < Bs) (hvs : 0 < vs) :
    Bs * x * vs * (1 - x) = Bs * vs * (1 / 4 - (x - 1 / 2) ^ 2) := by
  ring

/-- At the extinction radius 16·Ds·cs/(π·Bs·vs), the mean supply flux equals Bs·vs/4. -/
theorem mean_supply_flux_at_extinction_radius (Ds cs Bs vs : ℝ) (hDs : 0 < Ds) (hcs : 0 < cs) (hBs : 0 < Bs) (hvs : 0 < vs) :
    4 * Ds * cs / (π * (16 * Ds * cs / (π * Bs * vs))) = Bs * vs / 4 := by
  field_simp
  ring

/-- At scaled supply λ = 1/4, the scaled rate of change of coverage, 1/4 − x(1−x), equals (x−1/2)². -/
theorem coverage_rate_is_square_at_scaled_supply_one_quarter (x : ℝ) (hx : 0 < x) :
    1 / 4 - x * (1 - x) = (x - 1 / 2) ^ 2 := by
  ring

end StabiliserSupplyAndBurialOnA
